import Mathlib

/-!
# Exchange of SiHCl3 and SiH2Cl2 through SiCl2

Two reversible gas reactions share the intermediate SiCl2: SiHCl3 ⇌ SiCl2 + HCl, with forward and reverse rate constants q1 and qm1, and SiH2Cl2 ⇌ SiCl2 + H2, with q2 and qm2. Rates follow mass action. The concentrations c3 of SiHCl3, c2 of SiH2Cl2, cA of HCl and cH of H2 are held fixed.

St is the SiCl2 concentration at time t, Sss its stationary value, and g = qm1·cA + qm2·cH the relaxation rate constant of SiCl2. The net rate from SiHCl3 to SiH2Cl2 at stationary SiCl2 is rate.

The capture ratio acap = qm1·cA/(qm2·cH) compares SiCl2 capture by HCl with that by H2. The supply ratio ds = q2·c2/(q1·c3) compares SiCl2 supply from SiH2Cl2 with that from SiHCl3. They are also written a and d, and y is rate/(q1·c3).
-/

open Real

namespace ExchangeOfSihclAndSihCl

/-- The net rate divided by the forward rate q1·c3 of SiHCl3 decomposition equals (1 − acap·ds)/(1 + acap). -/
theorem scaled_rate_from_capture_and_supply_ratios (q1 q2 qm1 qm2 c3 c2 cA cH acap ds rate : ℝ) (hq1 : 0 < q1) (hq2 : 0 < q2)
    (hqm1 : 0 < qm1) (hqm2 : 0 < qm2) (hc3 : 0 < c3) (hc2 : 0 < c2) (hcA : 0 < cA)
    (hcH : 0 < cH) (eacap : acap = qm1 * cA / (qm2 * cH)) (eds : ds = q2 * c2 / (q1 * c3))
    (erate : rate = (q1 * qm2 * c3 * cH - qm1 * q2 * cA * c2) / (qm1 * cA + qm2 * cH)) :
    rate / (q1 * c3) = (1 - acap * ds) / (1 + acap) := by
  subst erate eds eacap
  field_simp
  ring

/-- The scaled net rate y = (1 − a·d)/(1 + a) equals −d plus (1 + d)/(1 + a). -/
theorem scaled_rate_split_into_constant_and_capture_term (a d y : ℝ) (ha : 0 < a) (hd : 0 < d) (ey : y = (1 - a * d) / (1 + a)) :
    y = (-d) + (1 + d) / (1 + a) := by
  subst ey
  field_simp
  ring

/-- The scaled net rate y exceeds its estimate for small capture ratio, 1 − (1 + d)·a, by exactly (1 + d)·a²/(1 + a). -/
theorem remainder_of_small_capture_ratio_estimate (a d y : ℝ) (ha : 0 < a) (hd : 0 < d) (ey : y = (1 - a * d) / (1 + a)) :
    y - (1 - (1 + d) * a) = (1 + d) * a ^ 2 / (1 + a) := by
  subst ey
  field_simp
  ring

/-- The scaled net rate y lies below its estimate for large capture ratio, −d + (1 + d)/a, by exactly (1 + d)/(a·(1 + a)). -/
theorem remainder_of_large_capture_ratio_estimate (a d y : ℝ) (ha : 0 < a) (hd : 0 < d) (ey : y = (1 - a * d) / (1 + a)) :
    y - ((-d) + (1 + d) / a) = (-(1 + d)) / (a * (1 + a)) := by
  subst ey
  field_simp
  ring

/-- For the estimate y ≈ 1/a, the leading relative corrections have the magnitudes a·d and 1/a. At fixed d, the derivative of the sum of these magnitudes with respect to a is zero at a = 1/√d. -/
theorem correction_magnitudes_sum_stationary_at_inverse_sqrt_supply_ratio (d : ℝ) (hd : 0 < d) :
    deriv (fun a ↦ a * d + 1 / a) (1 / √d) = 0 := by
  have hder : HasDerivAt (fun a ↦ a * d + 1 / a) _ (1 / √d) :=
    ((hasDerivAt_id' _).mul_const d).fun_add ((hasDerivAt_const _ 1).fun_div (hasDerivAt_id' _) (by positivity))
  rw [hder.deriv]
  grind

/-- At a = 1/√d, the magnitudes a·d and 1/a of the leading relative corrections to the estimate y ≈ 1/a add up to 2√d. -/
theorem correction_magnitudes_sum_at_inverse_sqrt_supply_ratio (d : ℝ) (hd : 0 < d) :
    1 / √d * d + 1 / (1 / √d) = 2 * √d := by
  field_simp
  rw [Real.sq_sqrt (by positivity)]
  ring

end ExchangeOfSihclAndSihCl
